import Mathlib

/-!
# Peak and mean self-interstitial excess during phosphorus in-diffusion: dependence on release depth and wafer thickness

Phosphorus enters a wafer of thickness w through its front face with flux J. Each atom releases f self-interstitials at depth u below that face. The interstitial diffusivity D_I and equilibrium concentration C_I* are uniform, the profile is steady, and no interstitials are produced or lost elsewhere inside the wafer. The excess is C_I/C_I* − 1, where C_I is the interstitial concentration; it peaks at depth u.

With both faces perfect sinks, the profile is triangular, the peak excess is fJ/(D_I C_I*) times the geometric factor u(w − u)/w, and the mean excess is 1/2 of the peak. With the back face sealed (reflecting), the peak excess is w/(w − u) times as large, and the mean is 1 − u/(2w) times this new peak. The theorems take these expressions as given, with u and w positive and unequal.
-/

open Real

namespace PeakAndMeanSelfInterstitialExcess

/-- The ratio of the mean excess with a sealed back face to that with two sinks, formed as the peak ratio w/(w − u) times the sealed mean-to-peak factor 1 − u/(2w) divided by the two-sink factor 1/2, equals (2w − u)/(w − u). -/
theorem mean_excess_ratio_sealed_to_absorbing_back_face (u w : ℝ) (hu : 0 < u) (hw : 0 < w) (hne : w - u ≠ 0) :
    w / (w - u) * (1 - u / (2 * w)) / (1 / 2) = (2 * w - u) / (w - u) := by
  field_simp

/-- At fixed wafer thickness w, the geometric factor g = u(w − u)/w of the two-sink peak excess has relative sensitivity (u/g) ∂g/∂u = (w − 2u)/(w − u) to the release depth u. -/
theorem peak_excess_factor_log_sensitivity_to_release_depth (u w : ℝ) (hu : 0 < u) (hw : 0 < w) (hne : u * (w - u) / w ≠ 0) (hne1 : w - u ≠ 0) :
    u * deriv (fun u ↦ u * (w - u) / w) u / (u * (w - u) / w) = (w - 2 * u) / (w - u) := by
  have hder : HasDerivAt (fun u ↦ u * (w - u) / w) _ u :=
    ((hasDerivAt_id' _).fun_mul ((hasDerivAt_id' _).const_sub w)).div_const w
  rw [hder.deriv]
  field_simp
  ring

/-- At fixed release depth u, the geometric factor g = u(w − u)/w of the two-sink peak excess has relative sensitivity (w/g) ∂g/∂w = u/(w − u) to the wafer thickness w. -/
theorem peak_excess_factor_log_sensitivity_to_wafer_thickness (u w : ℝ) (hu : 0 < u) (hw : 0 < w) (hne : u * (w - u) / w ≠ 0) (hne1 : w - u ≠ 0) :
    w * deriv (fun w ↦ u * (w - u) / w) w / (u * (w - u) / w) = u / (w - u) := by
  have hder : HasDerivAt (fun w ↦ u * (w - u) / w) _ w :=
    (((hasDerivAt_id' _).sub_const u).const_mul u).fun_div (hasDerivAt_id' _) (by positivity)
  rw [hder.deriv]
  field_simp
  ring

end PeakAndMeanSelfInterstitialExcess
